import Mathlib

/-!
# Charge density and field in an electronegative plasma sheath

A steady, planar sheath contains cold positive ions of mass M, electrons and negative ions, all singly charged. The positive ions move without collisions or ionisation; the electrons and negative ions are in Boltzmann equilibrium at temperatures Tₑ and T₋, in volts. At the sheath edge the potential φ and the field vanish and the plasma is neutral.

The potential drop is eta = −φ/Tₑ. The ratio of negative-ion to electron density at the edge is al, and g = Tₑ/T₋. The positive ions enter at w times the speed √(eTₑ/M), where e is the elementary charge. The net charge density divided by e·nₑₛ is rho, with nₑₛ the electron density at the edge. The scaled field is the derivative of eta with respect to distance in units of √(ε₀Tₑ/(e·nₑₛ)).
-/

open Real

namespace ChargeDensityAndFieldInAn

/-- The derivative with respect to eta of the expression for half the squared scaled field is the scaled net charge density rho. -/
theorem deriv_half_sq_field_eq_charge_density (eta al g w rho : ℝ) (heta : 0 < eta) (hal : 0 < al) (hg : 0 < g) (hw : 0 < w)
    (erho : rho = (1 + al) * (1 / √(1 + 2 * eta / w ^ 2)) - exp (-eta) - al * exp ((-g) * eta)) :
    deriv (fun eta ↦ (1 + al) * w ^ 2 * (√(1 + 2 * eta / w ^ 2) - 1) + exp (-eta) - 1 + al / g * (exp ((-g) * eta) - 1)) eta = rho := by
  subst erho
  have hder : HasDerivAt (fun eta ↦ (1 + al) * w ^ 2 * (√(1 + 2 * eta / w ^ 2) - 1) + exp (-eta) - 1 + al / g * (exp ((-g) * eta) - 1)) _ eta :=
    (((((((((hasDerivAt_id' _).const_mul 2).div_const (w ^ 2)).const_add 1).sqrt (by positivity)).sub_const 1).const_mul ((1 + al) * w ^ 2)).fun_add (hasDerivAt_id' _).fun_neg.exp).sub_const 1).fun_add ((((hasDerivAt_id' _).const_mul (-g)).exp.sub_const 1).const_mul (al / g))
  rw [hder.deriv]
  field_simp
  ring

/-- The logarithmic decay rate of the total negative charge density with eta has the derivative −(g − 1)²·al/(1 + al)² with respect to eta at the sheath edge. -/
theorem deriv_negative_charge_decay_rate_at_edge (al g : ℝ) (hal : 0 < al) (hg : 0 < g) :
    deriv (fun eta ↦ (1 + g * al * exp ((-(g - 1)) * eta)) / (1 + al * exp ((-(g - 1)) * eta))) 0 = (-(g - 1) ^ 2) * al / (1 + al) ^ 2 := by
  have hder : HasDerivAt (fun eta ↦ (1 + g * al * exp ((-(g - 1)) * eta)) / (1 + al * exp ((-(g - 1)) * eta))) _ 0 :=
    ((((hasDerivAt_id' _).const_mul (-(g - 1))).exp.const_mul (g * al)).const_add 1).fun_div ((((hasDerivAt_id' _).const_mul (-(g - 1))).exp.const_mul al).const_add 1) (by positivity)
  rw [hder.deriv]
  simp
  ring

end ChargeDensityAndFieldInAn
